import Mathlib

/-!
# Error of the quasi-equilibrium coverage approximation

A precursor gas at constant pressure p and temperature adsorbs reversibly on equivalent surface sites. Adsorbed molecules do not interact; they desorb or react irreversibly, freeing the site. The coverage θ obeys the site balance dθ/dt = a(1−θ) − (d+r)θ. Here a = kₐp is the adsorption rate constant times the pressure, d is the desorption rate constant and r is the reaction rate constant; all three are positive frequencies. The quasi-equilibrium approximation drops the reaction term and balances adsorption against desorption alone.

The steady-state coverage is sS = a/(a+d+r), and the quasi-equilibrium (Langmuir) coverage is sQ = a/(a+d). The relative error of sQ against sS is se = r/(a+d), and sz = d/(d+r) is the steady-state reversibility of the adsorption step. Further, t is time, y is the initial coverage and tr is the coverage at time t.
-/

open Real

namespace ErrorOfTheQuasiEquilibriumCoverage

/-- For positive time and positive y, the coverage sS + (y − sS)·exp(−(a+d+r)t) satisfies the site balance: its time derivative is the adsorption rate minus the desorption and reaction rates. -/
theorem exponential_transient_satisfies_site_balance (a d r t y sS tr : ℝ) (ha : 0 < a) (hd : 0 < d) (hr : 0 < r) (ht : 0 < t) (hy : 0 < y)
    (esS : sS = a / (a + d + r)) (etr : tr = sS + (y - sS) * exp ((-(a + d + r)) * t)) :
    deriv (fun t ↦ a / (a + d + r) + (y - a / (a + d + r)) * exp ((-(a + d + r)) * t)) t = a * (1 - tr) - (d + r) * tr := by
  subst etr esS
  have hder : HasDerivAt (fun t ↦ a / (a + d + r) + (y - a / (a + d + r)) * exp ((-(a + d + r)) * t)) _ t :=
    (((hasDerivAt_id' _).const_mul (-(a + d + r))).exp.const_mul (y - a / (a + d + r))).const_add (a / (a + d + r))
  rw [hder.deriv]
  field_simp
  ring

/-- At time zero, the exponential transient equals the initial coverage y. -/
theorem exponential_transient_starts_at_initial_coverage (a d r y : ℝ) (ha : 0 < a) (hd : 0 < d) (hr : 0 < r) (hy : 0 < y) :
    a / (a + d + r) + (y - a / (a + d + r)) * exp ((-(a + d + r)) * 0) = y := by
  norm_num

/-- At the quasi-equilibrium coverage, the adsorption rate equals the desorption rate. -/
theorem quasi_equilibrium_coverage_balances_adsorption_against_desorption (a d sQ : ℝ) (ha : 0 < a) (hd : 0 < d) (esQ : sQ = a / (a + d)) :
    a * (1 - sQ) = d * sQ := by
  subst esQ
  field_simp
  ring

/-- The quasi-equilibrium coverage divided by the steady-state coverage, minus one, is exactly r/(a+d). -/
theorem relative_error_of_quasi_equilibrium_coverage (a d r sQ sS se : ℝ) (ha : 0 < a) (hd : 0 < d) (hr : 0 < r) (esQ : sQ = a / (a + d))
    (esS : sS = a / (a + d + r)) (ese : se = r / (a + d)) :
    sQ / sS - 1 = se := by
  subst ese esS esQ
  field_simp
  ring

/-- The relative coverage error is the ratio r/d of the reaction and desorption rate constants times the quasi-equilibrium vacant fraction. -/
theorem coverage_error_eq_rate_constant_ratio_times_vacant_fraction (a d r sQ se : ℝ) (ha : 0 < a) (hd : 0 < d) (hr : 0 < r) (esQ : sQ = a / (a + d))
    (ese : se = r / (a + d)) :
    se = r / d * (1 - sQ) := by
  subst ese esQ
  field_simp
  ring

/-- The relative coverage error is r/d divided by 1 + a/d, where a/d is the adsorption equilibrium constant times the pressure. -/
theorem coverage_error_eq_rate_constant_ratio_over_langmuir_denominator (a d r se : ℝ) (ha : 0 < a) (hd : 0 < d) (hr : 0 < r) (ese : se = r / (a + d)) :
    se = r / d / (1 + a / d) := by
  subst ese
  field_simp
  ring

/-- At fixed d and r, the derivative of the relative coverage error with respect to the adsorption frequency a is −r/(a+d)². -/
theorem derivative_of_coverage_error_in_adsorption_frequency (a d r : ℝ) (ha : 0 < a) (hd : 0 < d) (hr : 0 < r) :
    deriv (fun a ↦ a / (a + d) / (a / (a + d + r)) - 1) a = (-r) / (a + d) ^ 2 := by
  have hder : HasDerivAt (fun a ↦ a / (a + d) / (a / (a + d + r)) - 1) _ a :=
    (((hasDerivAt_id' _).fun_div ((hasDerivAt_id' _).add_const d) (by positivity)).fun_div ((hasDerivAt_id' _).fun_div (((hasDerivAt_id' _).add_const d).add_const r) (by positivity)) (by positivity)).sub_const 1
  rw [hder.deriv]
  field_simp
  ring

/-- The steady-state reaction rate divided by the adsorption rate on an empty surface equals se/(1+se). -/
theorem steady_reaction_share_in_terms_of_coverage_error (a d r sS se : ℝ) (ha : 0 < a) (hd : 0 < d) (hr : 0 < r) (esS : sS = a / (a + d + r))
    (ese : se = r / (a + d)) :
    r * sS / a = se / (1 + se) := by
  subst ese esS
  field_simp

/-- The quasi-equilibrium reaction rate equals the relative coverage error times the adsorption rate on an empty surface. -/
theorem quasi_equilibrium_rate_eq_error_times_adsorption_frequency (a d r sQ se : ℝ) (ha : 0 < a) (hd : 0 < d) (hr : 0 < r) (esQ : sQ = a / (a + d))
    (ese : se = r / (a + d)) :
    r * sQ = se * a := by
  subst ese esQ
  ring

/-- In the steady state, the desorption rate divided by the adsorption rate is d/(d+r), which does not contain the pressure. -/
theorem steady_state_reversibility_of_adsorption (a d r sS sz : ℝ) (ha : 0 < a) (hd : 0 < d) (hr : 0 < r) (hne : a * (1 - sS) ≠ 0)
    (esS : sS = a / (a + d + r)) (esz : sz = d / (d + r)) :
    d * sS / (a * (1 - sS)) = sz := by
  subst esz esS
  grind

/-- The quasi-equilibrium vacant fraction divided by the steady-state vacant fraction equals the reversibility sz times 1 + se. -/
theorem vacant_fraction_ratio_eq_reversibility_times_one_plus_error (a d r sQ sS se sz : ℝ) (ha : 0 < a) (hd : 0 < d) (hr : 0 < r) (hne : 1 - sS ≠ 0)
    (esQ : sQ = a / (a + d)) (esS : sS = a / (a + d + r)) (ese : se = r / (a + d))
    (esz : sz = d / (d + r)) :
    (1 - sQ) / (1 - sS) = sz * (1 + se) := by
  subst esz ese esS esQ
  grind

end ErrorOfTheQuasiEquilibriumCoverage
